import Mathlib

/-!
# Torque and capacitance functions of an electrostatic torsional actuator

A rigid, grounded conducting plate turns about an axis at height g above an electrode held at voltage V. The electrode lies under the whole of one arm, of length L and width w. The gap has permittivity ε₀, fringing is omitted, and the tilt angle θ is small. The variable x = Lθ/g is the fraction of the gap closed at the arm's edge, so 0 < x < 1 between the level position and contact.

The electrostatic pressure gives the torque ε₀wL²V²h(x)/(2g²), with dimensionless torque h(x) = f(x)/x² and auxiliary function f(x) = x/(1 − x) + ln(1 − x). The capacitance is (ε₀wL/g)·c(x), with dimensionless capacitance c(x) = −ln(1 − x)/x. These expressions are taken as given. In the theorems, ff is f(x), hh is h(x), log is the natural logarithm, and derivatives are with respect to x.
-/

open Real

namespace TorqueAndCapacitanceFunctionsOfAn

/-- For a tilted plate before contact, the auxiliary function f(x) = x/(1 − x) + ln(1 − x) in the torque has the derivative x/(1 − x)² with respect to x. -/
theorem deriv_of_torque_auxiliary_function (x : ℝ) (hx : 0 < x) (hne : 1 - x ≠ 0) (hne1 : (1 - x) ^ 2 ≠ 0) :
    deriv (fun x ↦ x / (1 - x) + log (1 - x)) x = x / (1 - x) ^ 2 := by
  have hder : HasDerivAt (fun x ↦ x / (1 - x) + log (1 - x)) _ x :=
    ((hasDerivAt_id' _).fun_div ((hasDerivAt_id' _).const_sub 1) hne).fun_add (((hasDerivAt_id' _).const_sub 1).log hne)
  rw [hder.deriv]
  field_simp
  ring

/-- For a tilted plate before contact, the derivative of the dimensionless capacitance c(x) = −ln(1 − x)/x with respect to x equals the dimensionless torque h(x) = f(x)/x². -/
theorem deriv_of_dimensionless_capacitance_eq_dimensionless_torque (x ff hh : ℝ) (hx : 0 < x) (hne : 1 - x ≠ 0) (eff : ff = x / (1 - x) + log (1 - x))
    (ehh : hh = ff / x ^ 2) :
    deriv (fun x ↦ (-log (1 - x)) / x) x = hh := by
  subst ehh eff
  have hder : HasDerivAt (fun x ↦ (-log (1 - x)) / x) _ x :=
    (((hasDerivAt_id' _).const_sub 1).log hne).fun_neg.fun_div (hasDerivAt_id' _) (by positivity)
  rw [hder.deriv]
  ring

end TorqueAndCapacitanceFunctionsOfAn
